import Mathlib

/-!
# Damped Newton step for a one-node pn diode

A damped Newton step for F(u)=0 moves from u to u+ts, with Newton direction s and step fraction t. If the inverse Jacobian at u has norm at most b and the Jacobian has Lipschitz constant K along the step, the residual ratio ‖F(u+ts)‖/‖F(u)‖ is at most φ(t)=1−t+wt²/2 for 0≤t≤1, where w=Kb²‖F(u)‖. This bound is assumed here.

The diode model omits electrons. It has a p contact (zero potential, hole density N_A) and one n-side node (potential ψ, donor density N_D) at distance h, whose box has width h and no field across its far face. Set x=qψ/(k_BT), r=N_D/N_A and g=εk_BT/(q²N_Ah²), with permittivity ε, elementary charge q and thermal energy k_BT. With the Boltzmann hole law e⁻ˣ expanded to second order, Poisson's equation becomes F(x)=gx−(1−x+x²/2)−r=0. At x=0, s=(1+r)/(1+g) and w=(1+r)/(1+g)².
-/

open Real

namespace DampedNewtonStepForAOne

/-- For t > 0 and w > 0, the derivative of the bound φ(t) = 1 − t + wt²/2 with respect to the step fraction t is wt − 1. -/
theorem residual_bound_derivative (t w : ℝ) (ht : 0 < t) (hw : 0 < w) :
    deriv (fun t ↦ 1 - t + w * t ^ 2 / 2) t = w * t - 1 := by
  have hder : HasDerivAt (fun t ↦ 1 - t + w * t ^ 2 / 2) _ t :=
    ((hasDerivAt_id' _).const_sub 1).fun_add ((((hasDerivAt_id' _).fun_pow 2).const_mul w).div_const 2)
  rw [hder.deriv]
  ring

/-- For w > 0, the value of φ at t = 1/w is 1 − 1/(2w). -/
theorem residual_bound_at_step_fraction_inv_w (w : ℝ) (hw : 0 < w) :
    1 - 1 / w + w * (1 / w) ^ 2 / 2 = 1 - 1 / (2 * w) := by
  field_simp
  ring

/-- For positive t, g and r, the node's Poisson residual with the quadratic hole law at x = t(1+r)/(1+g) equals the initial residual −(1+r) times φ(t), with w = (1+r)/(1+g)². -/
theorem quadratic_hole_law_residual_eq_initial_mul_bound (t g r : ℝ) (ht : 0 < t) (hg : 0 < g) (hr : 0 < r) :
    g * (t * (1 + r) / (1 + g)) - (1 - t * (1 + r) / (1 + g) + (t * (1 + r) / (1 + g)) ^ 2 / 2) - r = (-(1 + r)) * (1 - t + (1 + r) / (1 + g) ^ 2 * t ^ 2 / 2) := by
  field_simp
  ring

end DampedNewtonStepForAOne
